import Mathlib

/-!
# Filling and emptying of an open cylindrical pore

A rigid cylindrical pore, open at both ends, holds a wall film around a core of radius r. Liquid in the core is incompressible, and its surface tension g is independent of curvature. P is the vapour pressure minus the pressure of bulk liquid at the same temperature and chemical potential. During filling, s is the radius of the remaining vapour cylinder. During emptying, d is the depth of a spherical cap attached to the rim of the pore mouth, and z is the distance a cap of fixed shape has moved inward.

For the relative pressures, the vapour is ideal and its molar volume far exceeds that of the liquid. The core radii are ra at filling and rd at emptying, with thresholds P = g/ra and P = 2g/rd. The length k is gV/(RT), with V the liquid's molar volume, R the gas constant and T the temperature.
-/

open Real

namespace FillingAndEmptyingOfAnOpen

/-- The derivative with respect to s of the grand potential change per unit pore length during filling is 2π(g − Ps). -/
theorem deriv_filling_grand_potential (s r g P : ℝ) (hs : 0 < s) (hr : 0 < r) (hg : 0 < g) (hP : 0 < P) :
    deriv (fun s ↦ π * P * (r ^ 2 - s ^ 2) - 2 * π * g * (r - s)) s = 2 * π * (g - P * s) := by
  have hder : HasDerivAt (fun s ↦ π * P * (r ^ 2 - s ^ 2) - 2 * π * g * (r - s)) _ s :=
    ((((hasDerivAt_id' _).fun_pow 2).const_sub (r ^ 2)).const_mul (π * P)).fun_sub (((hasDerivAt_id' _).const_sub r).const_mul (2 * π * g))
  rw [hder.deriv]
  ring

/-- Per unit surface tension, the value of P balanced by a hemispherical cap minus the value balanced by a cap of depth d is 2(r − d)²/(r(r² + d²)). -/
theorem hemisphere_sub_cap_balance_per_surface_tension (r d : ℝ) (hr : 0 < r) (hd : 0 < d) :
    2 / r - 4 * d / (r ^ 2 + d ^ 2) = 2 * (r - d) ^ 2 / (r * (r ^ 2 + d ^ 2)) := by
  field_simp
  ring

/-- As a cap of fixed shape moves into the pore, the derivative of the grand potential change with respect to z is πr²(2g/r − P). -/
theorem deriv_emptying_grand_potential (r g P z : ℝ) (hr : 0 < r) (hg : 0 < g) (hP : 0 < P) (hz : 0 < z) :
    deriv (fun z ↦ 2 * π * r * g * z - P * π * r ^ 2 * z) z = π * r ^ 2 * (2 * g / r - P) := by
  have hder : HasDerivAt (fun z ↦ 2 * π * r * g * z - P * π * r ^ 2 * z) _ z :=
    ((hasDerivAt_id' _).const_mul (2 * π * r * g)).fun_sub ((hasDerivAt_id' _).const_mul (P * π * r ^ 2))
  rw [hder.deriv]
  field_simp

/-- The relative pressure at emptying, exp(−2k/rd), equals the relative pressure at filling, exp(−k/ra), raised to the power 2ra/rd. -/
theorem emptying_pressure_eq_filling_pressure_power (ra rd k : ℝ) (hra : 0 < ra) (hrd : 0 < rd) (hk : 0 < k) :
    exp ((-2) * k / rd) = exp ((-(k / ra)) * (2 * ra / rd)) := by
  field_simp

end FillingAndEmptyingOfAnOpen
